import Mathlib

/-!
# Variance factor of a pass-fail defect density estimate

Independent test structures of equal critical area are recorded only as pass or fail. The faults per structure follow a Poisson law with mean L > 0, the defect density times the critical area, so a structure passes with probability exp(−L). The defect density is estimated from the fraction of structures that pass. For N structures, its relative variance to leading order in 1/N is V/N, with the variance factor V = (exp(L) − 1)/L². The structure size that makes V smallest is sought through the derivative of V with respect to L.
-/

open Real

namespace VarianceFactorOfAPassFail

/-- For L > 0, the derivative of the variance factor (exp(L) − 1)/L² with respect to the mean number of faults L is (L exp(L) − 2(exp(L) − 1))/L³. -/
theorem deriv_variance_factor (L : ℝ) (hL : 0 < L) :
    deriv (fun L ↦ (exp L - 1) / L ^ 2) L = (L * exp L - 2 * (exp L - 1)) / L ^ 3 := by
  have hder : HasDerivAt (fun L ↦ (exp L - 1) / L ^ 2) _ L :=
    ((hasDerivAt_id' _).exp.sub_const 1).fun_div ((hasDerivAt_id' _).fun_pow 2) (by positivity)
  rw [hder.deriv]
  field_simp
  ring

/-- For L > 0, the numerator L exp(L) − 2(exp(L) − 1) of the variance factor's slope has the derivative (L − 1) exp(L) with respect to L. -/
theorem deriv_variance_slope_numerator (L : ℝ) (hL : 0 < L) :
    deriv (fun L ↦ L * exp L - 2 * (exp L - 1)) L = (L - 1) * exp L := by
  have hder : HasDerivAt (fun L ↦ L * exp L - 2 * (exp L - 1)) _ L :=
    ((hasDerivAt_id' _).fun_mul (hasDerivAt_id' _).exp).fun_sub (((hasDerivAt_id' _).exp.sub_const 1).const_mul 2)
  rw [hder.deriv]
  ring

end VarianceFactorOfAPassFail
